import Mathlib

/-!
# Wall recombination of hydrogen atoms flowing through a tube

Hydrogen atoms, dilute in a carrier gas, travel through a circular tube of radius Rs and length Ls in steady plug flow at speed us; z is the distance from the inlet. Temperature and pressure ps are uniform, and the throughput is Qs = ps·π·Rs²·us. The atoms have mean thermal speed vs and diffusion coefficient Ds, and are lost only at the wall, with recombination probability gs per collision. Their velocity distribution is taken as a Maxwellian times a factor linear in velocity, so the flux striking the wall is ns·vs/4 plus half the net loss flux, ns being the atom density at the wall. Both kaps and ks denote the wall loss coefficient, a speed: net loss flux divided by ns. The simplified atom balance takes this coefficient as gs·vs/4, replaces ns by the cross-sectional mean density and neglects axial diffusion.
-/

open Real

namespace WallRecombinationOfHydrogenAtomsFlowing

/-- With kaps = gs·vs/(4(1 − gs/2)), the net loss flux kaps·ns equals the recombination probability gs times the incident flux ns·vs/4 + kaps·ns/2. -/
theorem wall_loss_coefficient_satisfies_flux_balance (vs ns gs kaps : ℝ) (hvs : 0 < vs) (hns : 0 < ns) (hgs : 0 < gs)
    (hne : 4 * (1 - gs / 2) ≠ 0) (ekaps : kaps = gs * vs / (4 * (1 - gs / 2))) :
    gs * (ns * vs / 4 + kaps * ns / 2) = kaps * ns := by
  subst ekaps
  grind

/-- The relative mean density exp(−gs·vs·z/(2·Rs·us)) satisfies the simplified atom balance: π·Rs²·us times its derivative with respect to z equals minus the perimeter 2π·Rs times gs·vs/4 times the relative mean density. -/
theorem exponential_decay_satisfies_simplified_atom_balance (z us Rs vs gs : ℝ) (hz : 0 < z) (hus : 0 < us) (hRs : 0 < Rs) (hvs : 0 < vs)
    (hgs : 0 < gs) :
    π * Rs ^ 2 * us * deriv (fun z ↦ exp ((-gs) * vs * z / (2 * Rs * us))) z = (-2) * π * Rs * gs * vs / 4 * exp ((-gs) * vs * z / (2 * Rs * us)) := by
  have hder : HasDerivAt (fun z ↦ exp ((-gs) * vs * z / (2 * Rs * us))) _ z :=
    (((hasDerivAt_id' _).const_mul ((-gs) * vs)).div_const (2 * Rs * us)).exp
  rw [hder.deriv]
  field_simp
  ring

/-- The product of the dimensionless numbers for radial diffusion, ks·Rs/Ds, and for axial diffusion, (2·ks/Rs)·Ds/us², is 2·ks²/us², which does not contain the diffusion coefficient. -/
theorem product_of_radial_and_axial_diffusion_numbers (us Ds Rs ks : ℝ) (hus : 0 < us) (hDs : 0 < Ds) (hRs : 0 < Rs) (hks : 0 < ks) :
    ks * Rs / Ds * (2 * ks / Rs * Ds / us ^ 2) = 2 * ks ^ 2 / us ^ 2 := by
  field_simp

/-- When the flow speed is written as us = Qs/(ps·π·Rs²), the loss exponent gs·vs·Ls/(2·Rs·us) of the simplified balance becomes π·gs·vs·ps·Rs·Ls/(2·Qs). -/
theorem loss_exponent_in_terms_of_pressure_and_throughput (Rs vs ps Qs Ls gs : ℝ) (hRs : 0 < Rs) (hvs : 0 < vs) (hps : 0 < ps) (hQs : 0 < Qs)
    (hLs : 0 < Ls) (hgs : 0 < gs) :
    gs * vs * Ls / (2 * Rs * (Qs / (ps * π * Rs ^ 2))) = π * gs * vs * ps * Rs * Ls / (2 * Qs) := by
  field_simp

/-- If the wall loss coefficient is kaps = gs·vs/(4(1 − gs/2)), the recombination probability is gs = 4·kaps/(vs + 2·kaps). -/
theorem recombination_probability_from_wall_loss_coefficient (vs gs kaps : ℝ) (hvs : 0 < vs) (hgs : 0 < gs) (hne : 4 * (1 - gs / 2) ≠ 0)
    (hne1 : vs + 2 * kaps ≠ 0) (ekaps : kaps = gs * vs / (4 * (1 - gs / 2))) :
    4 * kaps / (vs + 2 * kaps) = gs := by
  subst ekaps
  grind

end WallRecombinationOfHydrogenAtomsFlowing
